import Mathlib

/-!
# Angular energy of a ferroelectric crystal and the sensitivity of its coefficients to the polarisation angle

A ferroelectric crystal has a free energy of cubic symmetry and a polarisation of fixed length Pz. The squared direction cosines of the polarisation along the cubic axes are u1, u2 and u3; the third is called w3 where it is written as 1 − u1 − u2. With q = u1u2 + u2u3 + u3u1 and r = u1u2u3, the angular energy density is aq·q + dr·r up to sixth order; x is a shift from u2 to u1. Eighth order adds cf·q², and the coefficient of r is then called df.

For polarisation in the (010) plane, ty is its angle from [001] towards [100], in radians. Weak fields normal to the polarisation only rotate it. kz is the vacuum permittivity times the susceptibility, for a field in the plane in the formula for cf and along [010] in that for df.
-/

open Real

namespace AngularEnergyOfAFerroelectricCrystal

/-- When u1 is raised and u2 lowered by the same amount, the sixth-order angular energy changes at the initial rate (u2 − u1)(aq + dr·u3). -/
theorem deriv_sixth_order_energy_shift_u2_to_u1 (u1 u2 u3 aq dr : ℝ) (hu1 : 0 < u1) (hu2 : 0 < u2) (hu3 : 0 < u3) :
    deriv (fun x ↦ aq * ((u1 + x) * (u2 - x) + u3 * (u1 + u2)) + dr * ((u1 + x) * (u2 - x) * u3)) 0 = (u2 - u1) * (aq + dr * u3) := by
  have hder : HasDerivAt (fun x ↦ aq * ((u1 + x) * (u2 - x) + u3 * (u1 + u2)) + dr * ((u1 + x) * (u2 - x) * u3)) _ 0 :=
    (((((hasDerivAt_id' _).const_add u1).fun_mul ((hasDerivAt_id' _).const_sub u2)).add_const (u3 * (u1 + u2))).const_mul aq).fun_add (((((hasDerivAt_id' _).const_add u1).fun_mul ((hasDerivAt_id' _).const_sub u2)).mul_const u3).const_mul dr)
  rw [hder.deriv]
  ring

/-- The Jacobian determinant of (q, r) with respect to (u1, u2), with the three squared direction cosines summing to one, is (w3 − u1)(w3 − u2)(u1 − u2). -/
theorem jacobian_q_r_wrt_u1_u2 (u1 u2 w3 : ℝ) (hu1 : 0 < u1) (hu2 : 0 < u2) (ew3 : w3 = 1 - u1 - u2) :
    deriv (fun u1 ↦ u1 * u2 + (1 - u1 - u2) * (u1 + u2)) u1 * deriv (fun u2 ↦ u1 * u2 * (1 - u1 - u2)) u2 - deriv (fun u2 ↦ u1 * u2 + (1 - u1 - u2) * (u1 + u2)) u2 * deriv (fun u1 ↦ u1 * u2 * (1 - u1 - u2)) u1 = (w3 - u1) * (w3 - u2) * (u1 - u2) := by
  subst ew3
  have hder1 : HasDerivAt (fun u1 ↦ u1 * u2 + (1 - u1 - u2) * (u1 + u2)) _ u1 :=
    ((hasDerivAt_id' _).mul_const u2).fun_add ((((hasDerivAt_id' _).const_sub 1).sub_const u2).fun_mul ((hasDerivAt_id' _).add_const u2))
  have hder2 : HasDerivAt (fun u2 ↦ u1 * u2 * (1 - u1 - u2)) _ u2 :=
    ((hasDerivAt_id' _).const_mul u1).fun_mul ((hasDerivAt_id' _).const_sub (1 - u1))
  have hder3 : HasDerivAt (fun u2 ↦ u1 * u2 + (1 - u1 - u2) * (u1 + u2)) _ u2 :=
    ((hasDerivAt_id' _).const_mul u1).fun_add (((hasDerivAt_id' _).const_sub (1 - u1)).fun_mul ((hasDerivAt_id' _).const_add u1))
  have hder4 : HasDerivAt (fun u1 ↦ u1 * u2 * (1 - u1 - u2)) _ u1 :=
    ((hasDerivAt_id' _).mul_const u2).fun_mul (((hasDerivAt_id' _).const_sub 1).sub_const u2)
  rw [hder1.deriv, hder2.deriv, hder3.deriv, hder4.deriv]
  ring

/-- At fixed polarisation length and susceptibility, the relative rate of change of the coefficient cf with the polarisation angle is −8 cot(4ty). -/
theorem log_deriv_q_sq_coefficient_wrt_angle (ty Pz kz cf : ℝ) (hPz : 0 < Pz) (hkz : 0 < kz) (hne : kz * (sin (4 * ty)) ^ 2 ≠ 0)
    (hne1 : cf ≠ 0) (hne2 : sin (4 * ty) ≠ 0)
    (ecf : cf = 2 * Pz ^ 2 / (kz * (sin (4 * ty)) ^ 2)) :
    deriv (fun ty ↦ 2 * Pz ^ 2 / (kz * (sin (4 * ty)) ^ 2)) ty / cf = (-8) * cos (4 * ty) / sin (4 * ty) := by
  subst ecf
  have hder : HasDerivAt (fun ty ↦ 2 * Pz ^ 2 / (kz * (sin (4 * ty)) ^ 2)) _ ty :=
    (hasDerivAt_const _ (2 * Pz ^ 2)).fun_div ((((hasDerivAt_id' _).const_mul 4).sin.fun_pow 2).const_mul kz) hne
  rw [hder.deriv]
  field_simp
  ring

/-- At fixed polarisation length and susceptibility, the relative rate of change of the coefficient df with the polarisation angle is −4 cot(2ty). -/
theorem log_deriv_r_coefficient_wrt_angle (ty Pz kz df : ℝ) (hPz : 0 < Pz) (hkz : 0 < kz) (hne : kz * (sin (2 * ty)) ^ 2 ≠ 0)
    (hne1 : df ≠ 0) (hne2 : sin (2 * ty) ≠ 0)
    (edf : df = 2 * Pz ^ 2 / (kz * (sin (2 * ty)) ^ 2)) :
    deriv (fun ty ↦ 2 * Pz ^ 2 / (kz * (sin (2 * ty)) ^ 2)) ty / df = (-4) * cos (2 * ty) / sin (2 * ty) := by
  subst edf
  have hder : HasDerivAt (fun ty ↦ 2 * Pz ^ 2 / (kz * (sin (2 * ty)) ^ 2)) _ ty :=
    (hasDerivAt_const _ (2 * Pz ^ 2)).fun_div ((((hasDerivAt_id' _).const_mul 2).sin.fun_pow 2).const_mul kz) hne
  rw [hder.deriv]
  field_simp
  ring

end AngularEnergyOfAFerroelectricCrystal
